import Mathlib

/-!
# Westergaard fields for a wafer with a periodic stack of cracks

A wafer under remote tension sg is modelled as an isotropic, linearly elastic solid in plane strain, with cracks of height 2c at pitch p along the x-axis; y is the distance from the crack plane. With Young's modulus E and Poisson's ratio ν, put E′ = E/(1−ν²) and nn = ν/(1−ν). Stresses and displacements derive from an analytic Westergaard function Z(x+iy).

The first three theorems check Hooke's law, in dimensionless variables, for the sample function Z = exp(i(x+iy)), which is not the crack solution. Its fields are

σxx = (1−y)e⁻ʸcos(x) − sg,
σyy = (1+y)e⁻ʸcos(x),
σxy = y·e⁻ʸsin(x),
E′ux = (1−nn)e⁻ʸsin(x) − (1+nn)y·e⁻ʸsin(x) − sg·x,
E′uy = −2e⁻ʸcos(x) − (1+nn)y·e⁻ʸcos(x) + nn·sg·y.

The last theorem concerns the crack solution on y = 0, where Z²/sg² = 1 + sin²a/(sin²u−sin²a), with u = πx/p and a = πc/p.
-/

open Real

namespace WestergaardFieldsForAWaferWith

/-- For the sample field, the derivative of E′ux with respect to x equals σxx − nn·σyy, as plane-strain Hooke's law requires. -/
theorem sample_field_satisfies_hooke_law_xx (x y sg nn : ℝ) (hx : 0 < x) (hy : 0 < y) (hsg : 0 < sg) (hnn : 0 < nn) :
    deriv (fun x ↦ (1 - nn) * exp (-y) * sin x - (1 + nn) * y * exp (-y) * sin x - sg * x) x = (1 - y) * exp (-y) * cos x - sg - nn * (1 + y) * exp (-y) * cos x := by
  have hder : HasDerivAt (fun x ↦ (1 - nn) * exp (-y) * sin x - (1 + nn) * y * exp (-y) * sin x - sg * x) _ x :=
    (((hasDerivAt_id' _).sin.const_mul ((1 - nn) * exp (-y))).fun_sub ((hasDerivAt_id' _).sin.const_mul ((1 + nn) * y * exp (-y)))).fun_sub ((hasDerivAt_id' _).const_mul sg)
  rw [hder.deriv]
  ring

/-- For the sample field, the derivative of E′uy with respect to y equals σyy − nn·σxx, as plane-strain Hooke's law requires. -/
theorem sample_field_satisfies_hooke_law_yy (x y sg nn : ℝ) (hx : 0 < x) (hy : 0 < y) (hsg : 0 < sg) (hnn : 0 < nn) :
    deriv (fun y ↦ (-2) * exp (-y) * cos x - (1 + nn) * y * exp (-y) * cos x + nn * sg * y) y = (1 + y) * exp (-y) * cos x - nn * ((1 - y) * exp (-y) * cos x - sg) := by
  have hder : HasDerivAt (fun y ↦ (-2) * exp (-y) * cos x - (1 + nn) * y * exp (-y) * cos x + nn * sg * y) _ y :=
    ((((hasDerivAt_id' _).fun_neg.exp.const_mul (-2)).mul_const (cos x)).fun_sub ((((hasDerivAt_id' _).const_mul (1 + nn)).fun_mul (hasDerivAt_id' _).fun_neg.exp).mul_const (cos x))).fun_add ((hasDerivAt_id' _).const_mul (nn * sg))
  rw [hder.deriv]
  ring

/-- For the sample field, the y-derivative of E′ux plus the x-derivative of E′uy equals 2(1 + nn)·σxy, as Hooke's law for shear requires. -/
theorem sample_field_satisfies_hooke_law_shear (x y sg nn : ℝ) (hx : 0 < x) (hy : 0 < y) (hsg : 0 < sg) (hnn : 0 < nn) :
    deriv (fun y ↦ (1 - nn) * exp (-y) * sin x - (1 + nn) * y * exp (-y) * sin x - sg * x) y + deriv (fun x ↦ (-2) * exp (-y) * cos x - (1 + nn) * y * exp (-y) * cos x + nn * sg * y) x = 2 * (1 + nn) * y * exp (-y) * sin x := by
  have hder1 : HasDerivAt (fun y ↦ (1 - nn) * exp (-y) * sin x - (1 + nn) * y * exp (-y) * sin x - sg * x) _ y :=
    ((((hasDerivAt_id' _).fun_neg.exp.const_mul (1 - nn)).mul_const (sin x)).fun_sub ((((hasDerivAt_id' _).const_mul (1 + nn)).fun_mul (hasDerivAt_id' _).fun_neg.exp).mul_const (sin x))).sub_const (sg * x)
  have hder2 : HasDerivAt (fun x ↦ (-2) * exp (-y) * cos x - (1 + nn) * y * exp (-y) * cos x + nn * sg * y) _ x :=
    (((hasDerivAt_id' _).cos.const_mul ((-2) * exp (-y))).fun_sub ((hasDerivAt_id' _).cos.const_mul ((1 + nn) * y * exp (-y)))).add_const (nn * sg * y)
  rw [hder1.deriv, hder2.deriv]
  ring

/-- On the crack plane, the expression 1 + sin²a/(sin²u − sin²a) for Z²/sg² equals 1/(1 − sin²a/sin²u), wherever the denominators are nonzero. -/
theorem squared_westergaard_function_as_single_reciprocal (u a : ℝ) (hu : 0 < u) (ha : 0 < a) (hne : (sin u) ^ 2 - (sin a) ^ 2 ≠ 0)
    (hne1 : 1 - (sin a) ^ 2 / (sin u) ^ 2 ≠ 0) (hne2 : (sin u) ^ 2 ≠ 0) :
    1 + (sin a) ^ 2 / ((sin u) ^ 2 - (sin a) ^ 2) = 1 / (1 - (sin a) ^ 2 / (sin u) ^ 2) := by
  grind

end WestergaardFieldsForAWaferWith
